import Mathlib

/-!
# Maximum sublimation flux of ammonium fluorosilicate

Ammonium fluorosilicate sublimes steadily into vacuum as SiF₄ + 2 NH₃ + 2 HF. The gases are ideal and leave in this ratio, and none returns. The flux is greatest when dissociation at the surface is reversible and the surface would capture every arriving molecule.

In the first theorem, m is the mass of one molecule of a gas and th is k_B·T. The factors 2π·m·th² for the molecules emitted per area and time and th·(√(2π·m·th))³ for the equilibrium pressure are compared at the same chemical potential, with their common factors left out.

In the second theorem, th is R·T and dH is the dissociation enthalpy per mole of salt, taken as constant. The maximum flux is proportional to K^(1/5)/√T, where K is the dissociation constant, so its logarithm is −dH/(5·th) − log(th)/2 up to a constant.
-/

open Real

namespace MaximumSublimationFluxOfAmmoniumFluorosilicate

/-- For each gas, the ratio of the emission factor to the pressure factor is 1/√(2π·m·k_B·T). -/
theorem emission_factor_div_pressure_factor (m th : ℝ) (hm : 0 < m) (hth : 0 < th) :
    2 * π * m * th ^ 2 / (th * (√(2 * π * m * th)) ^ 3) = 1 / √(2 * π * m * th) := by
  grind

/-- The apparent activation energy of the maximum flux is one fifth of the dissociation enthalpy per mole of salt, minus R·T/2. -/
theorem activation_energy_of_maximum_flux (th dH : ℝ) (hth : 0 < th) (hdH : 0 < dH) :
    th ^ 2 * deriv (fun th ↦ (-dH) / (5 * th) - log th / 2) th = dH / 5 - th / 2 := by
  have hder : HasDerivAt (fun th ↦ (-dH) / (5 * th) - log th / 2) _ th :=
    ((hasDerivAt_const _ (-dH)).fun_div ((hasDerivAt_id' _).const_mul 5) (by positivity)).fun_sub (((hasDerivAt_id' _).log (by positivity)).div_const 2)
  rw [hder.deriv]
  field_simp
  ring

end MaximumSublimationFluxOfAmmoniumFluorosilicate
